import Mathlib

/-!
# Drain-induced barrier lowering and scale length in an undoped fin transistor

A charge-free n-channel fin has gate length L, width t and gates on both walls. Its potential is parabolic in the transverse coordinate y, obeys Laplace's equation on the midplane y=0 and is pinned at source and drain; the oxide field is normal to the walls. pc is the midplane potential, g the gate potential, ell the oxide thickness times the body-to-oxide permittivity ratio, and lam2 = t²/8 + t·ell/2 the square of the scale length λ. Threshold means a fixed source-side barrier height B (in volts). With drain bias Vds, define u=L/(2λ), v=Vds/B, rs=√(1+v), z=1/√(1+v) and ws=cosh(u)/(1+cosh(u)). The roll-off is the threshold voltage's drop below its long-channel value. Its derivative with respect to Vds is the drain-induced barrier lowering (DIBL) coefficient Ds, equal to D0s at zero bias. The model's closed-form solutions are taken as given.
-/

open Real

namespace DrainInducedBarrierLoweringAndScale

/-- The parabolic potential φ(y) = pc + (g − pc)·y²/(2λ²), with λ² = t²/8 + t·ell/2, satisfies ell·dφ/dy = g − φ at the wall y = t/2, the condition for continuity of the normal displacement. -/
theorem parabolic_potential_satisfies_wall_condition (t ell g pc : ℝ) (ht : 0 < t) (hell : 0 < ell) (hg : 0 < g) (hpc : 0 < pc) :
    ell * deriv (fun y ↦ pc + (g - pc) * y ^ 2 / (2 * (t ^ 2 / 8 + t * ell / 2))) (t / 2) = g - (pc + (g - pc) * (t / 2) ^ 2 / (2 * (t ^ 2 / 8 + t * ell / 2))) := by
  have hder : HasDerivAt (fun y ↦ pc + (g - pc) * y ^ 2 / (2 * (t ^ 2 / 8 + t * ell / 2))) _ (t / 2) :=
    ((((hasDerivAt_id' _).fun_pow 2).const_mul (g - pc)).div_const (2 * (t ^ 2 / 8 + t * ell / 2))).const_add pc
  rw [hder.deriv]
  field_simp
  ring

/-- For v > 0, the derivative with respect to v of the roll-off in units of B, (2 + v + 2√(1+v)·cosh u)/(2 sinh²u), is the DIBL coefficient Ds = (1 + cosh(u)/rs)/(2 sinh²u). -/
theorem dibl_coefficient_at_finite_bias (u v rs Ds : ℝ) (hu : 0 < u) (hv : 0 < v) (ers : rs = √(1 + v))
    (eDs : Ds = (1 + cosh u / rs) / (2 * (sinh u) ^ 2)) :
    deriv (fun v ↦ (2 + v + 2 * √(1 + v) * cosh u) / (2 * (sinh u) ^ 2)) v = Ds := by
  subst eDs ers
  have hder : HasDerivAt (fun v ↦ (2 + v + 2 * √(1 + v) * cosh u) / (2 * (sinh u) ^ 2)) _ v :=
    (((hasDerivAt_id' _).const_add 2).fun_add (((((hasDerivAt_id' _).const_add 1).sqrt (by positivity)).const_mul 2).mul_const (cosh u))).div_const (2 * (sinh u) ^ 2)
  rw [hder.deriv]
  ring

/-- The secant DIBL coefficient (the drain-induced threshold drop divided by Vds) relative to the zero-bias coefficient is given as 1 − ws·(√(1+v) − 1)/(√(1+v) + 1). Its derivative with respect to v at v = 0 is −ws/4. -/
theorem secant_dibl_ratio_slope_at_zero_bias (u ws : ℝ) (hu : 0 < u) (hne : √(1 + 0) + 1 ≠ 0) (ews : ws = cosh u / (1 + cosh u)) :
    deriv (fun v ↦ 1 - cosh u / (1 + cosh u) * (√(1 + v) - 1) / (√(1 + v) + 1)) 0 = (-ws) / 4 := by
  subst ews
  have hder : HasDerivAt (fun v ↦ 1 - cosh u / (1 + cosh u) * (√(1 + v) - 1) / (√(1 + v) + 1)) _ 0 :=
    ((((((hasDerivAt_id' _).const_add 1).sqrt (by positivity)).sub_const 1).const_mul (cosh u / (1 + cosh u))).fun_div ((((hasDerivAt_id' _).const_add 1).sqrt (by positivity)).add_const 1) (by positivity)).const_sub 1
  rw [hder.deriv]
  ring

/-- The distance of the barrier top from the source, in units of λ, is given as ln[(1 + z·exp(u))/(1 + z·exp(−u))]. Its derivative with respect to z at z = 0, the high-bias limit, is 2 sinh u. -/
theorem barrier_position_slope_in_high_bias_limit (u : ℝ) (hu : 0 < u) (hne : 1 + 0 * exp (-u) ≠ 0) :
    deriv (fun z ↦ log ((1 + z * exp u) / (1 + z * exp (-u)))) 0 = 2 * sinh u := by
  have hder : HasDerivAt (fun z ↦ log ((1 + z * exp u) / (1 + z * exp (-u)))) _ 0 :=
    ((((hasDerivAt_id' _).mul_const (exp u)).const_add 1).fun_div (((hasDerivAt_id' _).mul_const (exp (-u))).const_add 1) (by positivity)).log (by positivity)
  rw [hder.deriv]
  simp only [Real.sinh_eq, Real.cosh_eq, Real.tanh_eq_sinh_div_cosh]
  field_simp
  ring

/-- The squared scale length equals its narrow-fin form t·ell/2 times the factor 1 + t/(4·ell). -/
theorem scale_length_sq_narrow_fin_factorization (t ell lam2 : ℝ) (ht : 0 < t) (hell : 0 < ell) (elam2 : lam2 = t ^ 2 / 8 + t * ell / 2) :
    lam2 = t * ell / 2 * (1 + t / (4 * ell)) := by
  subst elam2
  field_simp
  ring

/-- The factor √(1 + t/(4·ell)), by which λ differs from its narrow-fin form √(t·ell/2), has derivative 1/(8·ell) with respect to t at t = 0. -/
theorem narrow_fin_correction_slope (ell : ℝ) (hell : 0 < ell) :
    deriv (fun t ↦ √(1 + t / (4 * ell))) 0 = 1 / (8 * ell) := by
  have hder : HasDerivAt (fun t ↦ √(1 + t / (4 * ell))) _ 0 :=
    (((hasDerivAt_id' _).div_const (4 * ell)).const_add 1).sqrt (by positivity)
  rw [hder.deriv]
  simp
  ring

/-- The squared scale length equals its wide-fin form t²/8 times the factor 1 + 4·ell/t. -/
theorem scale_length_sq_wide_fin_factorization (t ell lam2 : ℝ) (ht : 0 < t) (hell : 0 < ell) (elam2 : lam2 = t ^ 2 / 8 + t * ell / 2) :
    lam2 = t ^ 2 / 8 * (1 + 4 * ell / t) := by
  subst elam2
  field_simp
  ring

/-- The factor √(1 + 4·ell/t), by which λ differs from its wide-fin form t/√8, has derivative 2/t with respect to ell at ell = 0. -/
theorem wide_fin_correction_slope (t : ℝ) (ht : 0 < t) :
    deriv (fun ell ↦ √(1 + 4 * ell / t)) 0 = 2 / t := by
  have hder : HasDerivAt (fun ell ↦ √(1 + 4 * ell / t)) _ 0 :=
    ((((hasDerivAt_id' _).const_mul 4).div_const t).const_add 1).sqrt (by positivity)
  rw [hder.deriv]
  simp
  ring

/-- The zero-bias DIBL coefficient D0s = 1/(4 sinh²(u/2)) has the logarithmic sensitivity d ln D0s/d ln u = −u·coth(u/2) to the reduced gate length u. -/
theorem zero_bias_dibl_log_sensitivity_to_reduced_length (u D0s : ℝ) (hu : 0 < u) (eD0s : D0s = 1 / (4 * (sinh (u / 2)) ^ 2)) :
    u * deriv (fun u ↦ 1 / (4 * (sinh (u / 2)) ^ 2)) u / D0s = (-u) * cosh (u / 2) / sinh (u / 2) := by
  subst eD0s
  have hder : HasDerivAt (fun u ↦ 1 / (4 * (sinh (u / 2)) ^ 2)) _ u :=
    (hasDerivAt_const _ 1).fun_div ((((hasDerivAt_id' _).div_const 2).sinh.fun_pow 2).const_mul 4) (by positivity)
  rw [hder.deriv]
  field_simp
  ring

/-- At fixed fin width, the logarithmic sensitivity of the scale length λ to the oxide length ell, written as ell·(∂λ²/∂ell)/(2λ²), equals 2·ell/(t + 4·ell). -/
theorem scale_length_log_sensitivity_to_oxide_length (t ell lam2 : ℝ) (ht : 0 < t) (hell : 0 < ell) (elam2 : lam2 = t ^ 2 / 8 + t * ell / 2) :
    ell * deriv (fun ell ↦ t ^ 2 / 8 + t * ell / 2) ell / (2 * lam2) = 2 * ell / (t + 4 * ell) := by
  subst elam2
  have hder : HasDerivAt (fun ell ↦ t ^ 2 / 8 + t * ell / 2) _ ell :=
    (((hasDerivAt_id' _).const_mul t).div_const 2).const_add (t ^ 2 / 8)
  rw [hder.deriv]
  field_simp
  ring

end DrainInducedBarrierLoweringAndScale
